import Mathlib

/-!
# Hole flux and closing law in the lateral photoetching of a buried layer

A buried semiconductor layer, −w < x < w, is photoetched from both edges. Light creates g holes per volume and time. They have lifetime tau, diffusion length L and diffusion coefficient L²/tau. Each edge consumes holes at the rate S·p(w) per area, where S is a velocity. At fixed half-width w, the steady hole density is taken as

p(x) = g·tau·[1 − A·cosh(x/L)], with A = S·tau/[S·tau·cosh(w/L) + L·sinh(w/L)].

JS = −(L²/tau)·p′(w) is the diffusion flux into one edge.

If S → ∞, the profile stays quasi-steady and every hole reaching an edge etches, the half-width shrinks from its initial value w0 by the closing law sinh(w/L) = a·sinh(w0/L). Here a = exp(−g·t/(z·N)), with t the time, N the formula units per volume and z the holes needed to dissolve one. The variable y stands for 1/L.
-/

open Real

namespace HoleFluxAndClosingLawIn

/-- For the steady profile p, the diffusion flux JS into an edge equals the rate S·p(w) at which that edge consumes holes per area. -/
theorem edge_flux_eq_edge_consumption (w L g tau S JS : ℝ) (hw : 0 < w) (hL : 0 < L) (hg : 0 < g) (htau : 0 < tau) (hS : 0 < S)
    (eJS : JS = (-(L ^ 2 / tau)) * deriv (fun x ↦ g * tau * (1 - S * tau * cosh (x / L) / (S * tau * cosh (w / L) + L * sinh (w / L)))) w) :
    JS = S * (g * tau * (1 - S * tau * cosh (w / L) / (S * tau * cosh (w / L) + L * sinh (w / L)))) := by
  subst eJS
  have hder : HasDerivAt (fun x ↦ g * tau * (1 - S * tau * cosh (x / L) / (S * tau * cosh (w / L) + L * sinh (w / L)))) _ w :=
    (((((hasDerivAt_id' _).div_const L).cosh.const_mul (S * tau)).div_const (S * tau * cosh (w / L) + L * sinh (w / L))).const_sub 1).const_mul (g * tau)
  rw [hder.deriv]
  field_simp
  ring

/-- For the steady profile p, the diffusion flux into one edge is JS = g·L·tanh(w/L) / [1 + L·tanh(w/L)/(S·tau)]. -/
theorem edge_flux_closed_form (w L g tau S JS : ℝ) (hw : 0 < w) (hL : 0 < L) (hg : 0 < g) (htau : 0 < tau) (hS : 0 < S)
    (eJS : JS = (-(L ^ 2 / tau)) * deriv (fun x ↦ g * tau * (1 - S * tau * cosh (x / L) / (S * tau * cosh (w / L) + L * sinh (w / L)))) w) :
    JS = g * L * tanh (w / L) / (1 + L * tanh (w / L) / (S * tau)) := by
  subst eJS
  have hder : HasDerivAt (fun x ↦ g * tau * (1 - S * tau * cosh (x / L) / (S * tau * cosh (w / L) + L * sinh (w / L)))) _ w :=
    (((((hasDerivAt_id' _).div_const L).cosh.const_mul (S * tau)).div_const (S * tau * cosh (w / L) + L * sinh (w / L))).const_sub 1).const_mul (g * tau)
  rw [hder.deriv]
  rw [Real.tanh_eq_sinh_div_cosh]
  field_simp

/-- At fixed a and w0, the expression arsinh(a·sinh(y·w0)), which is w/L according to the closing law, has derivative a·w0 with respect to y = 1/L at y = 0. -/
theorem closing_law_slope_at_zero_inverse_diffusion_length (w0 a : ℝ) (hw0 : 0 < w0) (ha : 0 < a) :
    deriv (fun y ↦ arsinh (a * sinh (y * w0))) 0 = a * w0 := by
  have hder : HasDerivAt (fun y ↦ arsinh (a * sinh (y * w0))) _ 0 :=
    (((hasDerivAt_id' _).mul_const w0).sinh.const_mul a).arsinh
  rw [hder.deriv]
  norm_num

end HoleFluxAndClosingLawIn
